import Mathlib

/-!
# Series resistances and spin asymmetry in magnetic multilayers

Current flows perpendicular to a stack of metal layers, in two spin channels without spin flip. Magnetisations are collinear and the bulk mixes modes completely.

For one channel with three scatterers, g1, g2, g3 are their summed transmission probabilities, and n0, n1, n2, n3 the mode numbers of the successive planes before, between and after them.

rup and rdn are the majority- and minority-spin resistances of a ferromagnet/normal-metal interface.

For a stack with two equal ferromagnetic layers of thickness tt, rho is a quarter of the sum of their majority and minority resistivities. bb and gm are the differences, minority minus majority, divided by the sums, of resistivities and interface resistances; both are positive here. With A the cross-section, ars is A(rup + rdn)/4, s1 and s2 are A times the majority and minority resistance of one layer with its two interfaces, and cc is A times each channel's remaining, spin-independent resistance.
-/

open Real

namespace SeriesResistancesAndSpinAsymmetryIn

/-- In units of h/e², the resistance of a chain of three scatterers equals half a Sharvin resistance for each outer plane plus one series resistance per scatterer. Each series resistance is the inverse transmission sum less half the inverse mode number of each neighbouring plane. -/
theorem chain_resistance_eq_half_sharvin_add_scatterer_resistances (g1 g2 g3 n0 n1 n2 n3 : ℝ) (hg1 : 0 < g1) (hg2 : 0 < g2) (hg3 : 0 < g3) (hn0 : 0 < n0)
    (hn1 : 0 < n1) (hn2 : 0 < n2) (hn3 : 0 < n3) :
    1 / g1 + 1 / g2 + 1 / g3 - 1 / n1 - 1 / n2 = (1 / n0 + 1 / n3) / 2 + (1 / g1 - (1 / n0 + 1 / n1) / 2) + (1 / g2 - (1 / n1 + 1 / n2) / 2) + (1 / g3 - (1 / n2 + 1 / n3) / 2) := by
  ring

/-- The majority-spin interface resistance equals twice R* times one minus the spin asymmetry, where R* is a quarter of the sum of the two spin resistances. -/
theorem majority_resistance_from_mean_and_asymmetry (rup rdn : ℝ) (hrup : 0 < rup) (hrdn : 0 < rdn) :
    2 * ((rup + rdn) / 4) * (1 - (rdn - rup) / (rdn + rup)) = rup := by
  field_simp
  ring

/-- The minority-spin interface resistance equals twice R* times one plus the spin asymmetry, where R* is a quarter of the sum of the two spin resistances. -/
theorem minority_resistance_from_mean_and_asymmetry (rup rdn : ℝ) (hrup : 0 < rup) (hrdn : 0 < rdn) :
    2 * ((rup + rdn) / 4) * (1 + (rdn - rup) / (rdn + rup)) = rdn := by
  field_simp
  ring

/-- For one ferromagnetic layer with its two interfaces, the minority minus the majority resistance, times the cross-section, is four times the sum of a bulk term bb·rho·tt and an interface term 2·gm·ars. -/
theorem layer_spin_difference_eq_bulk_add_interface (rho tt bb gm ars s1 s2 : ℝ) (hrho : 0 < rho) (htt : 0 < tt) (hbb : 0 < bb)
    (hgm : 0 < gm) (hars : 0 < ars) (es1 : s1 = 2 * rho * tt * (1 - bb) + 4 * ars * (1 - gm))
    (es2 : s2 = 2 * rho * tt * (1 + bb) + 4 * ars * (1 + gm)) :
    s2 - s1 = 4 * (bb * rho * tt + 2 * gm * ars) := by
  subst es2 es1
  ring

/-- With the two spin channels conducting in parallel, the stack's resistance for antiparallel magnetisations minus that for parallel ones, times the cross-section, equals (s2 − s1)² / (2(s1 + s2 + cc)). -/
theorem antiparallel_sub_parallel_resistance (rho tt bb gm ars cc s1 s2 : ℝ) (hrho : 0 < rho) (htt : 0 < tt) (hbb : 0 < bb)
    (hgm : 0 < gm) (hars : 0 < ars) (hcc : 0 < cc) (hne : 2 * s1 + 2 * s2 + 2 * cc ≠ 0)
    (hne1 : 2 * (s1 + s2 + cc) ≠ 0) (es1 : s1 = 2 * rho * tt * (1 - bb) + 4 * ars * (1 - gm))
    (es2 : s2 = 2 * rho * tt * (1 + bb) + 4 * ars * (1 + gm)) :
    (s1 + s2 + cc) / 2 - (2 * s1 + cc) * (2 * s2 + cc) / (2 * s1 + 2 * s2 + 2 * cc) = (s2 - s1) ^ 2 / (2 * (s1 + s2 + cc)) := by
  subst es2 es1
  field_simp
  ring

end SeriesResistancesAndSpinAsymmetryIn
